import Mathlib

/-!
# Aberrations of a lens symmetric about its stop

A rotationally symmetric lens, mirror symmetric about its stop, images at magnification −1. Field height H (along y) and stop coordinates x, y are scaled to 1 at their edges; r² = x² + y². Wavefront aberration is the optical path through (x, y) minus that through the stop centre. To fourth order, one half contributes w = s1·r⁴ + k1·H·y·r² + a1·H²·y² + c1·H²·r² + d1·H³·y, the terms being spherical aberration, coma, astigmatism, field curvature and distortion. The even part for the whole lens is We = 2(s1·r⁴ + a1·H²·y² + c1·H²·r²). A fit to the whole lens, W = We + K1·H·y·r² + D1·H³·y, also admits odd terms. Its values at (H; x, y) are W0 at (0; 0, 1), Ws at (1; 1, 0), Wp and Wm at (1; 0, ±1), and Vp and Vm at (1; 0, ±1/2), with p for plus and m for minus.
-/

open Real

namespace AberrationsOfALensSymmetricAbout

/-- Adding the half-lens aberrations for field heights H and −H cancels the coma and distortion terms. Spherical aberration, astigmatism and field curvature are doubled. -/
theorem odd_terms_cancel_and_even_terms_double (H x y s1 k1 a1 c1 d1 We w : ℝ)
    (eWe : We = 2 * (s1 * (x ^ 2 + y ^ 2) ^ 2 + a1 * H ^ 2 * y ^ 2 + c1 * H ^ 2 * (x ^ 2 + y ^ 2)))
    (ew : w = s1 * (x ^ 2 + y ^ 2) ^ 2 + k1 * H * y * (x ^ 2 + y ^ 2) + a1 * H ^ 2 * y ^ 2 + c1 * H ^ 2 * (x ^ 2 + y ^ 2) + d1 * H ^ 3 * y) :
    w + (s1 * (x ^ 2 + y ^ 2) ^ 2 + k1 * (-H) * y * (x ^ 2 + y ^ 2) + a1 * (-H) ^ 2 * y ^ 2 + c1 * (-H) ^ 2 * (x ^ 2 + y ^ 2) + d1 * (-H) ^ 3 * y) = We := by
  subst ew eWe
  ring

/-- The half-lens spherical aberration coefficient s1 is half the fitted aberration at the edge of the stop for the axial field point. -/
theorem spherical_coefficient_from_axial_value (s1 a1 c1 K1 D1 W0 : ℝ)
    (eW0 : W0 = 2 * (s1 * (0 ^ 2 + 1 ^ 2) ^ 2 + a1 * 0 ^ 2 * 1 ^ 2 + c1 * 0 ^ 2 * (0 ^ 2 + 1 ^ 2)) + K1 * 0 * 1 * (0 ^ 2 + 1 ^ 2) + D1 * 0 ^ 3 * 1) :
    W0 / 2 = s1 := by
  subst eW0
  ring

/-- The half-lens field curvature coefficient c1 is half the difference between the fitted aberration at the stop edge on the x axis for full field and that at the stop edge for the axial field point. -/
theorem field_curvature_coefficient_from_sagittal_and_axial_values (s1 a1 c1 K1 D1 W0 Ws : ℝ)
    (eW0 : W0 = 2 * (s1 * (0 ^ 2 + 1 ^ 2) ^ 2 + a1 * 0 ^ 2 * 1 ^ 2 + c1 * 0 ^ 2 * (0 ^ 2 + 1 ^ 2)) + K1 * 0 * 1 * (0 ^ 2 + 1 ^ 2) + D1 * 0 ^ 3 * 1)
    (eWs : Ws = 2 * (s1 * (1 ^ 2 + 0 ^ 2) ^ 2 + a1 * 1 ^ 2 * 0 ^ 2 + c1 * 1 ^ 2 * (1 ^ 2 + 0 ^ 2)) + K1 * 1 * 0 * (1 ^ 2 + 0 ^ 2) + D1 * 1 ^ 3 * 0) :
    (Ws - W0) / 2 = c1 := by
  subst eWs eW0
  ring

/-- At full field, take the mean of the fitted aberrations at the two stop edges on the y axis and subtract the value at the edge on the x axis. Half of this difference is the half-lens astigmatism coefficient a1. -/
theorem astigmatism_coefficient_from_edge_values (s1 a1 c1 K1 D1 Wm Wp Ws : ℝ)
    (eWm : Wm = 2 * (s1 * (0 ^ 2 + (-1) ^ 2) ^ 2 + a1 * 1 ^ 2 * (-1) ^ 2 + c1 * 1 ^ 2 * (0 ^ 2 + (-1) ^ 2)) + K1 * 1 * (-1) * (0 ^ 2 + (-1) ^ 2) + D1 * 1 ^ 3 * (-1))
    (eWp : Wp = 2 * (s1 * (0 ^ 2 + 1 ^ 2) ^ 2 + a1 * 1 ^ 2 * 1 ^ 2 + c1 * 1 ^ 2 * (0 ^ 2 + 1 ^ 2)) + K1 * 1 * 1 * (0 ^ 2 + 1 ^ 2) + D1 * 1 ^ 3 * 1)
    (eWs : Ws = 2 * (s1 * (1 ^ 2 + 0 ^ 2) ^ 2 + a1 * 1 ^ 2 * 0 ^ 2 + c1 * 1 ^ 2 * (1 ^ 2 + 0 ^ 2)) + K1 * 1 * 0 * (1 ^ 2 + 0 ^ 2) + D1 * 1 ^ 3 * 0) :
    ((Wp + Wm) / 2 - Ws) / 2 = a1 := by
  subst eWs eWp eWm
  ring

/-- The whole-lens coma coefficient K1 follows from the fitted aberrations at full field, through their differences between opposite points of the stop at full and half aperture along y. -/
theorem coma_coefficient_from_odd_differences (s1 a1 c1 K1 D1 Vm Vp Wm Wp : ℝ)
    (eVm : Vm = 2 * (s1 * (0 ^ 2 + ((-1) / 2) ^ 2) ^ 2 + a1 * 1 ^ 2 * ((-1) / 2) ^ 2 + c1 * 1 ^ 2 * (0 ^ 2 + ((-1) / 2) ^ 2)) + K1 * 1 * ((-1) / 2) * (0 ^ 2 + ((-1) / 2) ^ 2) + D1 * 1 ^ 3 * ((-1) / 2))
    (eVp : Vp = 2 * (s1 * (0 ^ 2 + (1 / 2) ^ 2) ^ 2 + a1 * 1 ^ 2 * (1 / 2) ^ 2 + c1 * 1 ^ 2 * (0 ^ 2 + (1 / 2) ^ 2)) + K1 * 1 * (1 / 2) * (0 ^ 2 + (1 / 2) ^ 2) + D1 * 1 ^ 3 * (1 / 2))
    (eWm : Wm = 2 * (s1 * (0 ^ 2 + (-1) ^ 2) ^ 2 + a1 * 1 ^ 2 * (-1) ^ 2 + c1 * 1 ^ 2 * (0 ^ 2 + (-1) ^ 2)) + K1 * 1 * (-1) * (0 ^ 2 + (-1) ^ 2) + D1 * 1 ^ 3 * (-1))
    (eWp : Wp = 2 * (s1 * (0 ^ 2 + 1 ^ 2) ^ 2 + a1 * 1 ^ 2 * 1 ^ 2 + c1 * 1 ^ 2 * (0 ^ 2 + 1 ^ 2)) + K1 * 1 * 1 * (0 ^ 2 + 1 ^ 2) + D1 * 1 ^ 3 * 1) :
    (4 * (Wp - Wm) / 2 - 8 * (Vp - Vm) / 2) / 3 = K1 := by
  subst eWp eWm eVp eVm
  ring

/-- The whole-lens distortion coefficient D1 follows from the same two differences, combined with other weights. -/
theorem distortion_coefficient_from_odd_differences (s1 a1 c1 K1 D1 Vm Vp Wm Wp : ℝ)
    (eVm : Vm = 2 * (s1 * (0 ^ 2 + ((-1) / 2) ^ 2) ^ 2 + a1 * 1 ^ 2 * ((-1) / 2) ^ 2 + c1 * 1 ^ 2 * (0 ^ 2 + ((-1) / 2) ^ 2)) + K1 * 1 * ((-1) / 2) * (0 ^ 2 + ((-1) / 2) ^ 2) + D1 * 1 ^ 3 * ((-1) / 2))
    (eVp : Vp = 2 * (s1 * (0 ^ 2 + (1 / 2) ^ 2) ^ 2 + a1 * 1 ^ 2 * (1 / 2) ^ 2 + c1 * 1 ^ 2 * (0 ^ 2 + (1 / 2) ^ 2)) + K1 * 1 * (1 / 2) * (0 ^ 2 + (1 / 2) ^ 2) + D1 * 1 ^ 3 * (1 / 2))
    (eWm : Wm = 2 * (s1 * (0 ^ 2 + (-1) ^ 2) ^ 2 + a1 * 1 ^ 2 * (-1) ^ 2 + c1 * 1 ^ 2 * (0 ^ 2 + (-1) ^ 2)) + K1 * 1 * (-1) * (0 ^ 2 + (-1) ^ 2) + D1 * 1 ^ 3 * (-1))
    (eWp : Wp = 2 * (s1 * (0 ^ 2 + 1 ^ 2) ^ 2 + a1 * 1 ^ 2 * 1 ^ 2 + c1 * 1 ^ 2 * (0 ^ 2 + 1 ^ 2)) + K1 * 1 * 1 * (0 ^ 2 + 1 ^ 2) + D1 * 1 ^ 3 * 1) :
    (8 * (Vp - Vm) / 2 - (Wp - Wm) / 2) / 3 = D1 := by
  subst eWp eWm eVp eVm
  ring

end AberrationsOfALensSymmetricAbout
